import Mathlib

/-!
# Self-consistent harmonic reference for a quartic double well

A classical coordinate x moves in the double well U = −aa·x²/2 + bb·x⁴/4, with aa, bb > 0, at thermal energy th = k_BT. A harmonic reference U₀ = κ(x − c)²/2 has a Gaussian density with centre c and variance s = th/κ. The Gibbs–Bogoliubov upper bound on the free energy is stationary when the reference averages satisfy ⟨U′⟩₀ = 0 and ⟨U″⟩₀ = κ. These conditions, taken as premises, read c(−aa + bb·c² + 3·bb·s) = 0 and κ = −aa + 3·bb·(c² + s). For c ≠ 0 the first gives c² = (aa − 3·bb·s)/bb.

For the centred (c = 0) self-consistent reference, y = x√(κ/th) is the displacement in units of its root-mean-square value. With g = bb·th/κ², the residual energy is U − U₀ = g·th·(y⁴ − 6y²)/4.
-/

open Real

namespace SelfConsistentHarmonicReferenceForA

/-- With c² replaced by (aa − 3·bb·s)/bb, the variance s times the averaged curvature −aa + 3·bb·(c² + s), minus th, equals −(6·bb·s² − 2·aa·s + th). The curvature condition for an off-centre reference is thus the vanishing of this quadratic in s. -/
theorem off_centre_self_consistency_is_quadratic_in_variance (s aa bb th : ℝ) (hs : 0 < s) (haa : 0 < aa) (hbb : 0 < bb) (hth : 0 < th) :
    s * ((-aa) + 3 * bb * ((aa - 3 * bb * s) / bb + s)) - th = -(6 * bb * s ^ 2 - 2 * aa * s + th) := by
  field_simp
  ring

/-- The residual energy of the centred self-consistent reference in units of g·th, (y⁴ − 6y²)/4, equals the square term (y² − 3)²/4 minus 9/4. -/
theorem scaled_residual_eq_square_minus_nine_quarters (y : ℝ) :
    (y ^ 4 - 6 * y ^ 2) / 4 = (y ^ 2 - 3) ^ 2 / 4 - 9 / 4 := by
  ring

end SelfConsistentHarmonicReferenceForA
